import Mathlib

/-!
# Steps in the bound on the growth rate of the regularised out-of-time-order correlator

In thermal equilibrium at temperature T, the regularised out-of-time-order correlator F departs from its factorised value F_d. Assuming factorisation, the growth exponent of the deficit F_d−F is at most κ = 2πk_BT/ħ. The theorems are algebra and calculus steps behind this bound and its sharpness.

Here k is κ. In the conformal derivation, s is the time since factorisation sets in, and wd is its image in the unit disc. In the spectral derivation, s is the time difference in the averaging kernel K(s) = k/(π·cosh(ks)).

Sharpness is shown with the example F = F_d(1−v)/(1+v), where v = ε·exp(λz)/(2F_d). At real time z = s, p is F_d, q the amplitude ε, lam the exponent λ, vv is v and Fs is F. In the modulus identity alone, p is Re v and q is Im v.
-/

open Real

namespace StepsInTheBoundOnThe

/-- For positive s and k, the disc coordinate wd = (1 − sinh(ks))/(1 + sinh(ks)) satisfies 1 − wd² = 4 sinh(ks)/(1 + sinh(ks))². -/
theorem one_sub_sq_disc_coordinate (s k wd : ℝ) (hs : 0 < s) (hk : 0 < k)
    (ewd : wd = (1 - sinh (k * s)) / (1 + sinh (k * s))) :
    1 - wd ^ 2 = 4 * sinh (k * s) / (1 + sinh (k * s)) ^ 2 := by
  subst ewd
  field_simp
  ring

/-- For positive s and k, the derivative of the disc coordinate (1 − sinh(ks))/(1 + sinh(ks)) with respect to the time s is −2k cosh(ks)/(1 + sinh(ks))². -/
theorem time_derivative_of_disc_coordinate (s k : ℝ) (hs : 0 < s) (hk : 0 < k) :
    deriv (fun s ↦ (1 - sinh (k * s)) / (1 + sinh (k * s))) s = (-2) * k * cosh (k * s) / (1 + sinh (k * s)) ^ 2 := by
  have hder : HasDerivAt (fun s ↦ (1 - sinh (k * s)) / (1 + sinh (k * s))) _ s :=
    (((hasDerivAt_id' _).const_mul k).sinh.const_sub 1).fun_div (((hasDerivAt_id' _).const_mul k).sinh.const_add 1) (by positivity)
  rw [hder.deriv]
  ring

/-- For positive s and k, the averaging kernel K(s) = k/(π cosh(ks)) satisfies kK − dK/ds = k² exp(ks)/(π cosh²(ks)). -/
theorem rate_times_kernel_sub_kernel_derivative (s k : ℝ) (hs : 0 < s) (hk : 0 < k) :
    k * k / (π * cosh (k * s)) - deriv (fun s ↦ k / (π * cosh (k * s))) s = k ^ 2 * exp (k * s) / (π * (cosh (k * s)) ^ 2) := by
  have hder : HasDerivAt (fun s ↦ k / (π * cosh (k * s))) _ s :=
    (hasDerivAt_const _ k).fun_div (((hasDerivAt_id' _).const_mul k).cosh.const_mul π) (by positivity)
  rw [hder.deriv]
  simp only [Real.sinh_eq, Real.cosh_eq, Real.tanh_eq_sinh_div_cosh]
  field_simp
  ring

/-- For positive F_d, ε and λ, the deficit of the example at a real time s > 0 is F_d − F = ε exp(λs)/(1 + v). -/
theorem example_deficit_closed_form (s lam p q vv Fs : ℝ) (hs : 0 < s) (hlam : 0 < lam) (hp : 0 < p) (hq : 0 < q)
    (evv : vv = q * exp (lam * s) / (2 * p)) (eFs : Fs = p * (1 - vv) / (1 + vv)) :
    p - Fs = q * exp (lam * s) / (1 + vv) := by
  subst eFs evv
  field_simp
  ring

/-- For positive F_d, ε and λ and a real time s > 0, the nonzero deficit D = F_d − F of the example has the local growth rate (−dF/ds)/D = λ(1 − D/(2F_d)). -/
theorem example_local_growth_rate (s lam p q vv Fs : ℝ) (hs : 0 < s) (hlam : 0 < lam) (hp : 0 < p) (hq : 0 < q)
    (hne : p - Fs ≠ 0) (evv : vv = q * exp (lam * s) / (2 * p))
    (eFs : Fs = p * (1 - vv) / (1 + vv)) :
    (-deriv (fun s ↦ p * (1 - q * exp (lam * s) / (2 * p)) / (1 + q * exp (lam * s) / (2 * p))) s) / (p - Fs) = lam * (1 - (p - Fs) / (2 * p)) := by
  subst eFs evv
  have hder : HasDerivAt (fun s ↦ p * (1 - q * exp (lam * s) / (2 * p)) / (1 + q * exp (lam * s) / (2 * p))) _ s :=
    ((((((hasDerivAt_id' _).const_mul lam).exp.const_mul q).div_const (2 * p)).const_sub 1).const_mul p).fun_div (((((hasDerivAt_id' _).const_mul lam).exp.const_mul q).div_const (2 * p)).const_add 1) (by positivity)
  rw [hder.deriv]
  field_simp
  ring

/-- For v = p + iq with p and q positive, 1 − |1 − v|²/|1 + v|² = 4 Re v/|1 + v|², with the squared moduli written out in p and q. For the example, the left side is 1 − |F|²/F_d². -/
theorem example_modulus_identity (p q : ℝ) (hp : 0 < p) (hq : 0 < q) :
    1 - ((1 - p) ^ 2 + q ^ 2) / ((1 + p) ^ 2 + q ^ 2) = 4 * p / ((1 + p) ^ 2 + q ^ 2) := by
  field_simp
  ring

/-- For positive F_d, ε and λ and a real time s > 0, the time derivative of the example's deficit is −dF/ds = λ(F_d − F)(F_d + F)/(2F_d). -/
theorem example_deficit_differential_equation (s lam p q vv Fs : ℝ) (hs : 0 < s) (hlam : 0 < lam) (hp : 0 < p) (hq : 0 < q)
    (evv : vv = q * exp (lam * s) / (2 * p)) (eFs : Fs = p * (1 - vv) / (1 + vv)) :
    -deriv (fun s ↦ p * (1 - q * exp (lam * s) / (2 * p)) / (1 + q * exp (lam * s) / (2 * p))) s = lam * (p - Fs) * (p + Fs) / (2 * p) := by
  subst eFs evv
  have hder : HasDerivAt (fun s ↦ p * (1 - q * exp (lam * s) / (2 * p)) / (1 + q * exp (lam * s) / (2 * p))) _ s :=
    ((((((hasDerivAt_id' _).const_mul lam).exp.const_mul q).div_const (2 * p)).const_sub 1).const_mul p).fun_div (((((hasDerivAt_id' _).const_mul lam).exp.const_mul q).div_const (2 * p)).const_add 1) (by positivity)
  rw [hder.deriv]
  field_simp
  ring

end StepsInTheBoundOnThe
